import Mathlib

/-!
# Passage times and rejection rates in reversible and non-reversible parallel tempering

In parallel tempering, replicas occupy temperature levels 0,…,N; pair k joins levels k−1 and k. Each scan draws fresh, independent canonical energies, then attempts Metropolis swaps on all even or all odd pairs. The reversible scheme chooses the parity by a fair coin; the non-reversible scheme alternates it. In the latter, a replica at level k has state (k,+) if the next scan has the parity of pair k+1, otherwise (k,−). Times are counted in scans.

In the theorems, k is the pair index, treated as a positive real number; s and sp are the acceptance probabilities of pairs k and k−1; r = 1−s is the rejection probability of pair k; and rm is the mean rejection probability over all pairs. The round-trip rates of both schemes depend on K, the sum of r/(1−r) over all pairs.
-/

open Real

namespace PassageTimesAndRejectionRatesIn

/-- In the reversible scheme, the expressions a = 2k/s for the mean time from level k−1 to level k and a′ = 2(k−1)/sp for the mean time from level k−2 to level k−1 satisfy the first-step equation a = 1 + (sp/2)(a′ + a) + (1 − (sp + s)/2)a, for positive s and sp. -/
theorem reversible_passage_times_satisfy_first_step_equation (k s sp : ℝ) (hk : 0 < k) (hs : 0 < s) (hsp : 0 < sp) :
    1 + sp / 2 * (2 * (k - 1) / sp + 2 * k / s) + (1 - (sp + s) / 2) * 2 * k / s = 2 * k / s := by
  field_simp
  ring

/-- In the non-reversible scheme, the expressions a = 1 + 2kr/(1−r) for the mean time from (k−1,+) to (k,+) and w = 2k−1 for the mean time from (k−1,−) to (k−1,+) satisfy the first-step equation a = 1 + r(w + a), for positive r ≠ 1. -/
theorem nonreversible_upward_time_satisfies_first_step_equation (k r : ℝ) (hk : 0 < k) (hr : 0 < r) (hne : 1 - r ≠ 0) :
    1 + r * (2 * k - 1 + 1 + 2 * k * r / (1 - r)) = 1 + 2 * k * r / (1 - r) := by
  field_simp
  ring

/-- In the non-reversible scheme, take w = 2k−1 for the mean time from (k−1,−) to (k−1,+) and a = 1 + 2kr/(1−r) for that from (k−1,+) to (k,+), with positive r ≠ 1. Then the first-step expression 1 + (1−r)(w + a) for the mean time from (k,−) to (k,+) equals 2k+1. -/
theorem nonreversible_turnaround_time_satisfies_first_step_equation (k r : ℝ) (hk : 0 < k) (hr : 0 < r) (hne : 1 - r ≠ 0) :
    1 + (1 - r) * (2 * k - 1 + 1 + 2 * k * r / (1 - r)) = 2 * k + 1 := by
  field_simp
  ring

/-- For positive r and rm different from 1, a pair's contribution r/(1−r) to K equals its value rm/(1−rm) at the mean rejection probability, plus the linear term (r−rm)/(1−rm)², plus the remainder (r−rm)²/((1−r)(1−rm)²). -/
theorem rejection_odds_expansion_about_mean_rejection (r rm : ℝ) (hr : 0 < r) (hrm : 0 < rm) (hne : 1 - rm ≠ 0) (hne1 : (1 - rm) ^ 2 ≠ 0)
    (hne2 : (1 - r) * (1 - rm) ^ 2 ≠ 0) (hne3 : 1 - r ≠ 0) :
    rm / (1 - rm) + (r - rm) / (1 - rm) ^ 2 + (r - rm) ^ 2 / ((1 - r) * (1 - rm) ^ 2) = r / (1 - r) := by
  field_simp
  ring

end PassageTimesAndRejectionRatesIn
